import Mathlib

/-!
# Conical intersections: the elliptical cone and a Jahn–Teller degeneracy

Two electronic states depend on nuclear coordinates x, y through a real symmetric Hamiltonian with diagonal elements W ± X and off-diagonal element Y. Their energies W ± √(X² + Y²) meet where X = Y = 0. In this two-state space the derivative coupling is ½∇θ, where the mixing angle θ satisfies ∇θ = (X∇Y − Y∇X)/(X² + Y²).

For a linear elliptical cone, r > 0 and ph are the polar radius and angle about the intersection, gs and hs are the positive slopes of X along x and Y along y, and Xc = gs·r·cos(ph), Yc = hs·r·sin(ph) are the values of X, Y.

In the linear plus quadratic Jahn–Teller model, Fs and Gs are the positive linear and quadratic coupling constants: X = Fs·x + Gs·(x² − y²) and Y = Fs·y − 2·Gs·x·y.
-/

open Real

namespace ConicalIntersectionsTheEllipticalConeAnd

/-- For the linear elliptical cone, X ∂Y/∂r − Y ∂X/∂r, the numerator of the radial component of the derivative coupling, vanishes at every radius r > 0 and every polar angle. -/
theorem linear_cone_radial_coupling_numerator_eq_zero (r gs hs ph Xc Yc : ℝ) (hr : 0 < r) (hgs : 0 < gs) (hhs : 0 < hs)
    (eXc : Xc = gs * r * cos ph) (eYc : Yc = hs * r * sin ph) :
    Xc * deriv (fun r ↦ hs * r * sin ph) r - Yc * deriv (fun r ↦ gs * r * cos ph) r = 0 := by
  subst eYc eXc
  have hder1 : HasDerivAt (fun r ↦ hs * r * sin ph) _ r :=
    ((hasDerivAt_id' _).const_mul hs).mul_const (sin ph)
  have hder2 : HasDerivAt (fun r ↦ gs * r * cos ph) _ r :=
    ((hasDerivAt_id' _).const_mul gs).mul_const (cos ph)
  rw [hder1.deriv, hder2.deriv]
  ring

/-- In the linear plus quadratic Jahn–Teller model, X² + Y², the square of half the energy gap, is zero at the point x = Fs/(2·Gs), y = √3·Fs/(2·Gs). -/
theorem jahn_teller_gap_vanishes_at_outer_point (Fs Gs : ℝ) (hFs : 0 < Fs) (hGs : 0 < Gs) :
    (Fs * (Fs / (2 * Gs)) + Gs * ((Fs / (2 * Gs)) ^ 2 - (√3 * Fs / (2 * Gs)) ^ 2)) ^ 2 + (Fs * (√3 * Fs / (2 * Gs)) - 2 * Gs * (Fs / (2 * Gs)) * (√3 * Fs / (2 * Gs))) ^ 2 = 0 := by
  field_simp
  rw [Real.sq_sqrt (by positivity)]
  ring

end ConicalIntersectionsTheEllipticalConeAnd
